import Mathlib

/-!
# Free motion of an outgoing electron: phase derivative and relative width of a Gaussian packet

An electron moves freely away from an atom (atomic units, H₀ = p²/2). All variables are assumed positive; their meanings differ between the theorems.

In the first, outgoing states are expanded in eigenfunctions of A = (x·p + p·x)/2, with eigenvalue lam. The free wave's phase is k·u − k²·t/2 − lam·ln k, where k is the momentum magnitude, t the time, and u the position's component along the momentum direction.

In the second, a Gaussian packet starts at distance u from the atom, with position spread s per axis and mean outward speed t. At time τ its centre is taken to lie at distance D = u + t·τ, and its variance per axis to be s² + τ²/(4s²). Here k is the ratio u/D, so D = u/k and τ = u·(1/k − 1)/t.
-/

open Real

namespace FreeMotionOfAnOutgoingElectron

/-- The derivative of the phase k·u − k²·t/2 − lam·ln k with respect to the momentum magnitude k is u − k·t − lam/k. -/
theorem outgoing_phase_momentum_derivative (k lam t u : ℝ) (hk : 0 < k) (hlam : 0 < lam) (ht : 0 < t) (hu : 0 < u) :
    deriv (fun k ↦ k * u - k ^ 2 * t / 2 - lam * log k) k = u - k * t - lam / k := by
  have hder : HasDerivAt (fun k ↦ k * u - k ^ 2 * t / 2 - lam * log k) _ k :=
    (((hasDerivAt_id' _).mul_const u).fun_sub ((((hasDerivAt_id' _).fun_pow 2).mul_const t).div_const 2)).fun_sub (((hasDerivAt_id' _).log (by positivity)).const_mul lam)
  rw [hder.deriv]
  ring

/-- Written in terms of the ratio k of starting distance to current distance, the packet's variance per axis divided by the squared distance of its centre from the atom equals k²s²/u² + (1 − k)²/(4s²t²). Here u is the starting distance, s the initial spread and t the speed. -/
theorem packet_variance_over_squared_distance (k t u s : ℝ) (hk : 0 < k) (ht : 0 < t) (hu : 0 < u) (hs : 0 < s) :
    (s ^ 2 + (u * (1 / k - 1) / t) ^ 2 / (4 * s ^ 2)) / (u / k) ^ 2 = k ^ 2 * s ^ 2 / u ^ 2 + (1 - k) ^ 2 / (4 * s ^ 2 * t ^ 2) := by
  field_simp

end FreeMotionOfAnOutgoingElectron
